import Mathlib

/-!
# Penetration and exchange in the 1snl states of two-electron ions

A nonrelativistic two-electron ion with fixed nuclear charge Z>1 has configuration 1snl (l≥1). The orbitals are hydrogen-like, with charge Z for 1s and ζ=Z−1 for nl. In atomic units, the first-order singlet (+) and triplet (−) energies are −Z²/2−ζ²/(2n²)+J±K, with penetration term J and exchange integral K.

In the theorems, r is the distance from the nucleus and z is Z, except in the trial-charge identity, where z=ζ, w is a trial outer charge and p=n.

For 1s3p the outer radial function is N·r(1−ζr/6)exp(−ζr/3), with N²=32ζ⁵/3⁷. Here b=Z+ζ/3 is the decay constant of the product of the two orbitals, y=ζ/b, g=y/6 and t=br, so yb=ζ and b(1−y/3)=Z. The Slater exchange integral is G¹=3K=8Z³N²I/b⁷, where I is a dimensionless integral over t. The values of integrals are taken as given.
-/

open Real

namespace PenetrationAndExchangeInTheSnl

/-- The function (1+Zr)exp(−2Zr), by which the effective charge of the nucleus and the 1s cloud exceeds ζ, has the derivative −Z(1+2Zr)exp(−2Zr) with respect to r. -/
theorem effective_charge_radial_derivative (r z : ℝ) (hr : 0 < r) (hz : 0 < z) :
    deriv (fun r ↦ (1 + z * r) * exp ((-2) * z * r)) r = (-z) * (1 + 2 * z * r) * exp ((-2) * z * r) := by
  have hder : HasDerivAt (fun r ↦ (1 + z * r) * exp ((-2) * z * r)) _ r :=
    (((hasDerivAt_id' _).const_mul z).const_add 1).fun_mul ((hasDerivAt_id' _).const_mul ((-2) * z)).exp
  rw [hder.deriv]
  ring

/-- For a trial outer charge w, the orbital energy −w²/(2n²) plus the leftover Coulomb term (w−ζ)w/n² equals −ζ²/(2n²) plus the excess (w−ζ)²/(2n²). -/
theorem trial_charge_energy_has_quadratic_excess (z w p : ℝ) (hz : 0 < z) (hw : 0 < w) (hp : 0 < p) :
    (-w ^ 2) / (2 * p ^ 2) + (w - z) * w / p ^ 2 = (-z ^ 2) / (2 * p ^ 2) + (w - z) ^ 2 / (2 * p ^ 2) := by
  ring

/-- For 1s3p, the ratio y of the outer charge Z−1 to the decay constant Z+(Z−1)/3 equals 3(Z−1)/(4Z−1). -/
theorem charge_to_decay_constant_ratio_1s3p (z : ℝ) (hz : 0 < z) (hne : z + (z - 1) / 3 ≠ 0) (hne1 : 4 * z - 1 ≠ 0) :
    (z - 1) / (z + (z - 1) / 3) = 3 * (z - 1) / (4 * z - 1) := by
  field_simp
  ring

/-- The values (3/4)(1−5y/6+5y²/24) and (3/8)(1−2y/3+5y²/36) of the two radial integrals in the 1s3p penetration term, weighted by 1−y/3 and 1 respectively, add up to (108−108y+40y²−5y³)/96. -/
theorem penetration_integrals_sum_1s3p (y : ℝ) (hy : 0 < y) :
    (1 - y / 3) * (3 / 4) * (1 - 5 * y / 6 + 5 * y ^ 2 / 24) + 3 / 8 * (1 - 2 * y / 3 + 5 * y ^ 2 / 36) = (108 - 108 * y + 40 * y ^ 2 - 5 * y ^ 3) / 96 := by
  ring

/-- The 1s3p penetration term J, written as −N²/b⁴ times (108−108y+40y²−5y³)/96, simplifies to −ζy⁴(108−108y+40y²−5y³)/3⁸. -/
theorem penetration_term_closed_form_1s3p (y b : ℝ) (hy : 0 < y) (hb : 0 < b) :
    (-32) * (y * b) ^ 5 / 3 ^ 7 / b ^ 4 * (108 - 108 * y + 40 * y ^ 2 - 5 * y ^ 3) / 96 = (-(y * b)) * y ^ 4 * (108 - 108 * y + 40 * y ^ 2 - 5 * y ^ 3) / 3 ^ 8 := by
  field_simp
  ring

/-- The polynomial (1−gt)[(1−2g)(1+t)−gt²], which multiplies t⁴exp(−2t) in the integrand of I, expands to (1−2g)+(1−2g)(1−g)t−2g(1−g)t²+g²t³. -/
theorem exchange_integrand_polynomial_expansion_1s3p (t g : ℝ) (ht : 0 < t) (hg : 0 < g) :
    (1 - g * t) * ((1 - 2 * g) * (1 + t) - g * t ^ 2) = 1 - 2 * g + (1 - 2 * g) * (1 - g) * t - 2 * g * (1 - g) * t ^ 2 + g ^ 2 * t ^ 3 := by
  ring

/-- With g=y/6, the value 21/8−147g/8+555g²/16 of the integral I equals (504−588y+185y²)/192. -/
theorem dimensionless_exchange_integral_in_charge_ratio_1s3p (y : ℝ) (hy : 0 < y) :
    21 / 8 - 147 * (y / 6) / 8 + 555 * (y / 6) ^ 2 / 16 = (504 - 588 * y + 185 * y ^ 2) / 192 := by
  ring

/-- The 1s3p exchange integral K, written as one third of 8Z³N²I/b⁷ with I=(504−588y+185y²)/192, simplifies to 4ζy⁴(1−y/3)³(504−588y+185y²)/3⁹. -/
theorem exchange_term_closed_form_1s3p (y b : ℝ) (hy : 0 < y) (hb : 0 < b) :
    8 * (b * (1 - y / 3)) ^ 3 * (32 * (y * b) ^ 5 / 3 ^ 7) / b ^ 7 * (504 - 588 * y + 185 * y ^ 2) / 192 / 3 = 4 * (y * b) * y ^ 4 * (1 - y / 3) ^ 3 * (504 - 588 * y + 185 * y ^ 2) / 3 ^ 9 := by
  field_simp
  ring

end PenetrationAndExchangeInTheSnl
